import Mathlib

/-!
# Molar mass averages of a polymer under radiation scission and crosslinking

Radiation cuts and crosslinks polymer chains independently and uniformly, with constant yields, no mass change and no rings, below the gel dose. Chain length is measured as molar mass. Unless stated otherwise, the initial distribution is the most probable (exponential) one, with number average mv and weight average 2·mv.

gs and gx are the scission and crosslink yields. dv is the dose D times the unit factor κ, so sv = gs·dv is scissions per unit mass. av = 1/mv + sv is the density of breaks (initial chain boundaries plus scissions); bv = 2·gx·dv is that of junctions, two per crosslink.

An arm is everything reachable in one direction from a random point. It ends at a break and becomes three arms at a junction. The weight average Mw is twice its mean mass. Sn and Sw are the slopes of 1/Mn (Mn: number average) and 1/Mw against dv.
-/

open Real

namespace MolarMassAveragesOfAPolymer

/-- For av ≠ 2·bv, the value A = 1/(av − 2·bv) satisfies the equation for the mean arm mass, A = 1/(av + bv) + r·A, with branching ratio r = 3·bv/(av + bv). -/
theorem arm_mass_satisfies_branching_equation (av bv : ℝ) (hav : 0 < av) (hbv : 0 < bv) (hne : av - 2 * bv ≠ 0) :
    1 / (av + bv) + 3 * bv / (av + bv) / (av - 2 * bv) = 1 / (av - 2 * bv) := by
  grind

/-- Inserting the break and junction densities into (av − 2·bv)/2, the expression for 1/Mw, gives the initial value 1/(2·mv) plus (gs/2 − 2·gx)·dv. -/
theorem inverse_weight_average_linear_in_dose (mv gs gx dv : ℝ) (hmv : 0 < mv) (hgs : 0 < gs) (hgx : 0 < gx) (hdv : 0 < dv) :
    (1 / mv + gs * dv - 2 * (2 * gx * dv)) / 2 = 1 / (2 * mv) + (gs / 2 - 2 * gx) * dv := by
  ring

/-- The expression 2·(sv·mv − 1 + 1/(1 + sv·mv))/(sv²·mv) for the weight average of the linear pieces after scission of a most probable distribution equals 2 divided by the break density 1/mv + sv. -/
theorem piece_weight_average_eq_two_over_break_density (sv mv : ℝ) (hsv : 0 < sv) (hmv : 0 < mv) :
    2 * (sv * mv - 1 + 1 / (1 + sv * mv)) / (sv ^ 2 * mv) = 2 / (1 / mv + sv) := by
  field_simp
  ring

/-- The scission yield formula (4·Sn − 2·Sw)/3 of the most probable distribution returns 10·gs/9 when given the initial slopes of chains of equal length, Sn = gs − gx and Sw = gs/3 − 2·gx. -/
theorem apparent_scission_yield_for_equal_length_chains (gs gx : ℝ) (hgs : 0 < gs) (hgx : 0 < gx) :
    (4 * (gs - gx) - 2 * (gs / 3 - 2 * gx)) / 3 = 10 * gs / 9 := by
  ring

/-- The crosslink yield formula (Sn − 2·Sw)/3 of the most probable distribution returns gx + gs/9 when given the initial slopes of chains of equal length, Sn = gs − gx and Sw = gs/3 − 2·gx. -/
theorem apparent_crosslink_yield_for_equal_length_chains (gs gx : ℝ) (hgs : 0 < gs) (hgx : 0 < gx) :
    (gs - gx - 2 * (gs / 3 - 2 * gx)) / 3 = gx + gs / 9 := by
  ring

end MolarMassAveragesOfAPolymer
